import Mathlib

/-!
# Nitride loss under a saturating fluorocarbon film

A fluorocarbon plasma etches Si₃N₄ while a film forms on the nitride, which is bare at time t = 0. Under a film of thickness h the nitride etches at the rate r·exp(−h/l), where r is the etch rate of bare nitride and l is the attenuation length of the etch rate in the film. The film grows at the rate g on the bare surface and saturates at the thickness H. Two growth laws are considered. In the first, the film grows at the constant rate g until it reaches H and then keeps that thickness. In the second, deposition is constant and removal is proportional to the thickness, so that dh/dt = g·(1 − h/H).
-/

open Real

namespace NitrideLossUnderASaturatingFluorocarbon

/-- For a film that grows at the constant rate g and then stays at H, the nitride loss during growth plus the loss at the residual rate r·exp(−H/l) since time H/g equals r·l/g plus the residual rate times t − (H + l)/g. -/
theorem growth_loss_add_saturated_loss_eq (r g l H t : ℝ) (hr : 0 < r) (hg : 0 < g) (hl : 0 < l) (hH : 0 < H) (ht : 0 < t) :
    r * l / g * (1 - exp ((-H) / l)) + r * exp ((-H) / l) * (t - H / g) = r * l / g + r * exp ((-H) / l) * (t - (H + l) / g) := by
  ring

/-- The film thickness h(t) = H·(1 − exp(−g·t/H)) satisfies the growth law dh/dt = g·(1 − h/H) at every time t > 0. -/
theorem film_thickness_satisfies_first_order_growth_law (g H t : ℝ) (hg : 0 < g) (hH : 0 < H) (ht : 0 < t) :
    deriv (fun t ↦ H * (1 - exp ((-g) * t / H))) t = g * (1 - H * (1 - exp ((-g) * t / H)) / H) := by
  have hder : HasDerivAt (fun t ↦ H * (1 - exp ((-g) * t / H))) _ t :=
    ((((hasDerivAt_id' _).const_mul (-g)).div_const H).exp.const_sub 1).const_mul H
  rw [hder.deriv]
  field_simp
  ring

end NitrideLossUnderASaturatingFluorocarbon
